import Mathlib

/-!
# Growth of a circular island in a no-flux cell

A one-layer circular island of radius R grows at the centre of a circular cell of radius C; r is the distance from the centre. F atoms land per unit area and time everywhere, and none desorbs. Adatoms diffuse with diffusion constant D on substrate and island, and none crosses the cell edge. The island edge absorbs all adatoms arriving from either side, each adding area A. The adatom density is taken as steady at each instant: F/(4D)·(R² − r² + 2C² ln(r/R)) outside the island and F/(4D)·(R² − r²) on top. R0 is the radius at time t = 0, Rt = √(R0² + FAC²t) the radius at time t, and speed = FAC²/(2R) the edge speed dR/dt. th is the coverage (island area over cell area) in a variant that loses the atoms landing on top.
-/

open Real

namespace GrowthOfACircularIslandIn

/-- The outer adatom density F/(4D)·(R² − r² + 2C² ln(r/R)) is zero at the island edge r = R. -/
theorem outer_density_vanishes_at_island_edge (R C F D : ℝ) (hR : 0 < R) (hC : 0 < C) (hF : 0 < F) (hD : 0 < D) :
    F / (4 * D) * (R ^ 2 - R ^ 2 + 2 * C ^ 2 * log (R / R)) = 0 := by
  norm_num

/-- For the density F/(4D)·(R² − r²) on top of the island, the diffusive flux into the edge, −D times the derivative with respect to r at r = R, equals FR/2. -/
theorem edge_flux_from_island_top (R F D : ℝ) (hR : 0 < R) (hF : 0 < F) (hD : 0 < D) :
    (-D) * deriv (fun r ↦ F / (4 * D) * (R ^ 2 - r ^ 2)) R = F * R / 2 := by
  have hder : HasDerivAt (fun r ↦ F / (4 * D) * (R ^ 2 - r ^ 2)) _ R :=
    (((hasDerivAt_id' _).fun_pow 2).const_sub (R ^ 2)).const_mul (F / (4 * D))
  rw [hder.deriv]
  field_simp
  ring

/-- The radius Rt = √(R0² + FAC²t) has the time derivative FAC²/(2·Rt). -/
theorem radius_law_gives_edge_speed (C F A t R0 Rt : ℝ) (hC : 0 < C) (hF : 0 < F) (hA : 0 < A) (ht : 0 < t) (hR0 : 0 < R0)
    (eRt : Rt = √(R0 ^ 2 + F * A * C ^ 2 * t)) :
    deriv (fun t ↦ √(R0 ^ 2 + F * A * C ^ 2 * t)) t = F * A * C ^ 2 / (2 * Rt) := by
  subst eRt
  have hder : HasDerivAt (fun t ↦ √(R0 ^ 2 + F * A * C ^ 2 * t)) _ t :=
    (((hasDerivAt_id' _).const_mul (F * A * C ^ 2)).const_add (R0 ^ 2)).sqrt (by positivity)
  rw [hder.deriv]
  ring

/-- For r > 0 and t > 0, the level-set function φ = r² − R0² − FAC²t satisfies ∂φ/∂t + v·∂φ/∂r = 0 with the speed v = FAC²/(2r). -/
theorem level_set_function_solves_advection_equation (r C F A t R0 : ℝ) (hr : 0 < r) (hC : 0 < C) (hF : 0 < F) (hA : 0 < A) (ht : 0 < t)
    (hR0 : 0 < R0) :
    deriv (fun t ↦ r ^ 2 - R0 ^ 2 - F * A * C ^ 2 * t) t + F * A * C ^ 2 / (2 * r) * deriv (fun r ↦ r ^ 2 - R0 ^ 2 - F * A * C ^ 2 * t) r = 0 := by
  have hder1 : HasDerivAt (fun t ↦ r ^ 2 - R0 ^ 2 - F * A * C ^ 2 * t) _ t :=
    ((hasDerivAt_id' _).const_mul (F * A * C ^ 2)).const_sub (r ^ 2 - R0 ^ 2)
  have hder2 : HasDerivAt (fun r ↦ r ^ 2 - R0 ^ 2 - F * A * C ^ 2 * t) _ r :=
    (((hasDerivAt_id' _).fun_pow 2).sub_const (R0 ^ 2)).sub_const (F * A * C ^ 2 * t)
  rw [hder1.deriv, hder2.deriv]
  field_simp
  ring

/-- The coverage th = 1 − (1 − R0²/C²)·exp(−FAt) satisfies d(th)/dt = FA(1 − th), the growth equation when the atoms landing on top of the island are lost. -/
theorem coverage_solves_rate_equation_without_top_current (C F A t R0 th : ℝ) (hC : 0 < C) (hF : 0 < F) (hA : 0 < A) (ht : 0 < t) (hR0 : 0 < R0)
    (eth : th = 1 - (1 - R0 ^ 2 / C ^ 2) * exp ((-F) * A * t)) :
    deriv (fun t ↦ 1 - (1 - R0 ^ 2 / C ^ 2) * exp ((-F) * A * t)) t = F * A * (1 - th) := by
  subst eth
  have hder : HasDerivAt (fun t ↦ 1 - (1 - R0 ^ 2 / C ^ 2) * exp ((-F) * A * t)) _ t :=
    (((hasDerivAt_id' _).const_mul ((-F) * A)).exp.const_mul (1 - R0 ^ 2 / C ^ 2)).const_sub 1
  rw [hder.deriv]
  ring

/-- Take N = πFC²/(2D)·(C² ln(C/R) − 3C²/4 + R²) as the quasi-steady number of adatoms in the cell. Its rate of change, dN/dR times the edge speed FAC²/(2R), divided by the deposition rate πFC² on the cell, equals FAC²/(4D)·(2 − C²/R²). -/
theorem adatom_number_change_relative_to_deposition_rate (R C F D A speed : ℝ) (hR : 0 < R) (hC : 0 < C) (hF : 0 < F) (hD : 0 < D) (hA : 0 < A)
    (espeed : speed = F * A * C ^ 2 / (2 * R)) :
    deriv (fun R ↦ π * F * C ^ 2 / (2 * D) * (C ^ 2 * log (C / R) - 3 * C ^ 2 / 4 + R ^ 2)) R * speed / (π * F * C ^ 2) = F * A * C ^ 2 / (4 * D) * (2 - C ^ 2 / R ^ 2) := by
  subst espeed
  have hder : HasDerivAt (fun R ↦ π * F * C ^ 2 / (2 * D) * (C ^ 2 * log (C / R) - 3 * C ^ 2 / 4 + R ^ 2)) _ R :=
    ((((((hasDerivAt_const _ C).fun_div (hasDerivAt_id' _) (by positivity)).log (by positivity)).const_mul (C ^ 2)).sub_const (3 * C ^ 2 / 4)).fun_add ((hasDerivAt_id' _).fun_pow 2)).const_mul (π * F * C ^ 2 / (2 * D))
  rw [hder.deriv]
  field_simp
  ring

end GrowthOfACircularIslandIn
